import Mathlib

/-!
# Scaling of the cascade capture cross section in an electric field

Ionised donors of charge Ze in a semiconductor capture electrons, which lose energy to acoustic phonons in small steps. A uniform field F opens the orbits with binding energy below E = √(Ze³F/(πε)), where ε is the permittivity. The opened orbits are assumed to have the phase-space density of free electrons at zero kinetic energy, and captured electrons to disappear at great depth. The cross section is then σ ∝ 1/(ε³Tₑ²(kT + E)), with lattice temperature T and electron temperature Tₑ.

In the two expansions of the field factor 1/(1 + y), y = E/(kT). In the exponents, t = kT, and constant factors of σ are omitted. The field exponent has y = F and b = √(Ze³/(πε)), the permittivity exponent y = ε and b = √(Ze³F/π), and the lattice temperature exponent b = E.
-/

open Real

namespace ScalingOfTheCascadeCaptureCross

/-- The field factor 1/(1 + y) equals the two-term weak-field form 1 − y plus the remainder y²/(1 + y). -/
theorem field_factor_weak_field_expansion (y : ℝ) (hy : 0 < y) :
    1 / (1 + y) = 1 - y + y ^ 2 / (1 + y) := by
  field_simp
  ring

/-- The field factor 1/(1 + y) equals the two-term strong-field form (1 − 1/y)/y plus the remainder 1/(y²(1 + y)). -/
theorem field_factor_strong_field_expansion (y : ℝ) (hy : 0 < y) :
    1 / (1 + y) = (1 - 1 / y + 1 / (y * (1 + y))) / y := by
  field_simp
  ring

/-- The logarithmic derivative of the cross section with respect to the field, d ln σ/d ln F, is −E/(2(kT + E)) when the other parameters are fixed. -/
theorem cross_section_field_exponent (b t y : ℝ) (hb : 0 < b) (ht : 0 < t) (hy : 0 < y) :
    y * deriv (fun y ↦ log (1 / (t + b * √y))) y = (-b) * √y / (2 * (t + b * √y)) := by
  have hder : HasDerivAt (fun y ↦ log (1 / (t + b * √y))) _ y :=
    ((hasDerivAt_const _ 1).fun_div ((((hasDerivAt_id' _).sqrt (by positivity)).const_mul b).const_add t) (by positivity)).log (by positivity)
  rw [hder.deriv]
  field_simp
  rw [Real.sq_sqrt (by positivity)]
  ring

/-- The logarithmic derivative of the cross section with respect to the permittivity, d ln σ/d ln ε, is −3 + E/(2(kT + E)) when the other parameters are fixed. -/
theorem cross_section_permittivity_exponent (b t y : ℝ) (hb : 0 < b) (ht : 0 < t) (hy : 0 < y) :
    y * deriv (fun y ↦ log (1 / y ^ 3 / (t + b / √y))) y = (-3) + b / √y / (2 * (t + b / √y)) := by
  have hder : HasDerivAt (fun y ↦ log (1 / y ^ 3 / (t + b / √y))) _ y :=
    (((hasDerivAt_const _ 1).fun_div ((hasDerivAt_id' _).fun_pow 3) (by positivity)).fun_div (((hasDerivAt_const _ b).fun_div ((hasDerivAt_id' _).sqrt (by positivity)) (by positivity)).const_add t) (by positivity)).log (by positivity)
  rw [hder.deriv]
  field_simp
  rw [Real.sq_sqrt (by positivity)]
  ring

/-- At fixed electron temperature and field, the logarithmic derivative of the cross section with respect to the lattice thermal energy kT is −1/(1 + E/(kT)). -/
theorem cross_section_lattice_temperature_exponent (b t : ℝ) (hb : 0 < b) (ht : 0 < t) :
    t * deriv (fun t ↦ log (1 / (t + b))) t = (-1) / (1 + b / t) := by
  have hder : HasDerivAt (fun t ↦ log (1 / (t + b))) _ t :=
    ((hasDerivAt_const _ 1).fun_div ((hasDerivAt_id' _).add_const b) (by positivity)).log (by positivity)
  rw [hder.deriv]
  field_simp
  ring

end ScalingOfTheCascadeCaptureCross
